import Mathlib

/-!
# Base charge of an npn transistor with affine capacitances

In a model of a silicon npn transistor, the base charge depends on the base–emitter and base–collector voltages. The changes of these two voltages from a reference bias are u and v. The capacitances are the derivatives of the base charge, C₁ with respect to u and C₂ with respect to v, and are taken as affine functions of u and v. A and B are the values of C₁ and C₂ at the reference bias. The slopes are al = ∂C₁/∂u and de = ∂C₂/∂v, and be is the common value of ∂C₁/∂v and ∂C₂/∂u, which are assumed equal. The base charge, counted from its value at the reference bias, is the quadratic expression A·u + B·v + al·u²/2 + be·u·v + de·v²/2. All named quantities are taken as positive.
-/

open Real

namespace BaseChargeOfAnNpnTransistor

/-- The derivative of the quadratic base charge with respect to the base–emitter voltage change u, at fixed v, is the affine capacitance C₁ = A + al·u + be·v. -/
theorem deriv_base_charge_base_emitter_voltage (u v A B al be de : ℝ) (hu : 0 < u) (hv : 0 < v) (hA : 0 < A) (hB : 0 < B) (hal : 0 < al)
    (hbe : 0 < be) (hde : 0 < de) :
    deriv (fun u ↦ A * u + B * v + al * u ^ 2 / 2 + be * u * v + de * v ^ 2 / 2) u = A + al * u + be * v := by
  have hder : HasDerivAt (fun u ↦ A * u + B * v + al * u ^ 2 / 2 + be * u * v + de * v ^ 2 / 2) _ u :=
    (((((hasDerivAt_id' _).const_mul A).add_const (B * v)).fun_add ((((hasDerivAt_id' _).fun_pow 2).const_mul al).div_const 2)).fun_add (((hasDerivAt_id' _).const_mul be).mul_const v)).add_const (de * v ^ 2 / 2)
  rw [hder.deriv]
  ring

/-- The derivative of the same base charge with respect to the base–collector voltage change v, at fixed u, is the affine capacitance C₂ = B + be·u + de·v. -/
theorem deriv_base_charge_base_collector_voltage (u v A B al be de : ℝ) (hu : 0 < u) (hv : 0 < v) (hA : 0 < A) (hB : 0 < B) (hal : 0 < al)
    (hbe : 0 < be) (hde : 0 < de) :
    deriv (fun v ↦ A * u + B * v + al * u ^ 2 / 2 + be * u * v + de * v ^ 2 / 2) v = B + be * u + de * v := by
  have hder : HasDerivAt (fun v ↦ A * u + B * v + al * u ^ 2 / 2 + be * u * v + de * v ^ 2 / 2) _ v :=
    (((((hasDerivAt_id' _).const_mul B).const_add (A * u)).add_const (al * u ^ 2 / 2)).fun_add ((hasDerivAt_id' _).const_mul (be * u))).fun_add ((((hasDerivAt_id' _).fun_pow 2).const_mul de).div_const 2)
  rw [hder.deriv]
  ring

end BaseChargeOfAnNpnTransistor
